import Mathlib

/-!
# The Quadratic Equation for a Lewis Acid–Base Adduct Concentration

A Lewis acid A and a Lewis base B form a 1:1 adduct AB in an ideal gas at uniform temperature and fixed volume, with the association at equilibrium. Unbound acid is monomeric, and A, B and AB are the only species that contain acid or base.

The total acid concentration is a = [A] + [AB], the total base concentration is b = [B] + [AB], and x = [AB] is the adduct concentration. The free concentrations are therefore [A] = a − x and [B] = b − x. Kc = [AB]/([A][B]) is the association constant, and s = a + b + 1/Kc. At equilibrium (a − x)(b − x) = x/Kc, which is a quadratic equation for x.
-/

open Real

namespace TheQuadraticEquationForALewis

/-- The product of the free acid and free base concentrations, minus x/Kc, equals the quadratic polynomial x² − s·x + a·b in the adduct concentration x. -/
theorem equilibrium_difference_eq_adduct_quadratic (a b Kc x s : ℝ) (ha : 0 < a) (hb : 0 < b) (hKc : 0 < Kc) (hx : 0 < x)
    (es : s = a + b + 1 / Kc) :
    (a - x) * (b - x) - x / Kc = x ^ 2 - s * x + a * b := by
  subst es
  ring

/-- The discriminant s² − 4ab of the quadratic for the adduct concentration equals (a − b)² + 2(a + b)/Kc + 1/Kc². -/
theorem adduct_quadratic_discriminant_eq_sum (a b Kc s : ℝ) (ha : 0 < a) (hb : 0 < b) (hKc : 0 < Kc) (es : s = a + b + 1 / Kc) :
    s ^ 2 - 4 * a * b = (a - b) ^ 2 + 2 * (a + b) / Kc + 1 / Kc ^ 2 := by
  subst es
  ring

end TheQuadraticEquationForALewis
